import Mathlib

/-!
# Point defects in growing silicon and the tolerance of the defect-free pull-rate window

Silicon grows steadily at pull rate vv. At distance z from the melt, 1/T = 1/Ts+Gs·z/Ts² (Ts melting temperature, Gs axial gradient magnitude). Vacancies and interstitials have diffusivities dv, di, melting-point equilibrium concentrations cv, ci, and mean formation energy En; kk is Boltzmann's constant. Local pair equilibrium gives concentrations C_V = cv·exp(−z/ll+u), C_I = ci·exp(−z/ll−u), with decay length ll = kk·Ts²/(En·Gs); uu is a value of u(z), and slope is du/dz at z=0. The vacancy-minus-interstitial flux is vv·n−dw/dz, where n = C_V−C_I and w = dv·C_V−di·C_I.

Residual vacancies up to aa·(cv−ci) and interstitials up to bb·(cv−ci) count as defect-free. Taking the residual as linear in Gs/vv limits the cross-section's gradient ratio ρ = G_max/G_min to ρ* = (1+bb)/(1−aa). The gradient's relative half-spread is gg = (ρ−1)/(ρ+1), with limit gs. In the theorem containing et, the fractional drift of the gradient level, gg instead means the drift-free pull-rate tolerance.
-/

open Real

namespace PointDefectsInGrowingSiliconAnd

/-- When the reciprocal temperature is 1/Ts + Gs·z/Ts², the derivative of the temperature with respect to z at the interface is −Gs. -/
theorem temperature_slope_at_interface (Ts Gs : ℝ) (hTs : 0 < Ts) (hGs : 0 < Gs) (hne : 1 / Ts + Gs * 0 / Ts ^ 2 ≠ 0) :
    deriv (fun z ↦ 1 / (1 / Ts + Gs * z / Ts ^ 2)) 0 = -Gs := by
  have hder : HasDerivAt (fun z ↦ 1 / (1 / Ts + Gs * z / Ts ^ 2)) _ 0 :=
    (hasDerivAt_const _ 1).fun_div ((((hasDerivAt_id' _).const_mul Gs).div_const (Ts ^ 2)).const_add (1 / Ts)) (by positivity)
  rw [hder.deriv]
  field_simp
  ring

/-- The Arrhenius exponent −2·En/(kk·T) of the product C_V·C_I, minus its value at the interface, equals −2z divided by the decay length kk·Ts²/(En·Gs). -/
theorem pair_product_exponent_linear_in_distance (z En kk Ts Gs : ℝ) (hz : 0 < z) (hEn : 0 < En) (hkk : 0 < kk) (hTs : 0 < Ts)
    (hGs : 0 < Gs) :
    (-2) * En / kk * (1 / Ts + Gs * z / Ts ^ 2) + 2 * En / (kk * Ts) = (-2) * z / (kk * Ts ^ 2 / (En * Gs)) := by
  field_simp
  ring

/-- For the profiles with u = 0, in which both species decay as exp(−z/ll), the flux vv·n − dw/dz equals [vv·(cv − ci) − (di·ci − dv·cv)/ll]·exp(−z/ll). -/
theorem flux_of_profiles_with_common_decay_length (z cv ci dv di vv ll : ℝ) (hz : 0 < z) (hcv : 0 < cv) (hci : 0 < ci) (hdv : 0 < dv)
    (hdi : 0 < di) (hvv : 0 < vv) (hll : 0 < ll) :
    vv * (cv - ci) * exp ((-z) / ll) - deriv (fun z ↦ (dv * cv - di * ci) * exp ((-z) / ll)) z = (vv * (cv - ci) - (di * ci - dv * cv) / ll) * exp ((-z) / ll) := by
  have hder : HasDerivAt (fun z ↦ (dv * cv - di * ci) * exp ((-z) / ll)) _ z :=
    ((hasDerivAt_id' _).fun_neg.div_const ll).exp.const_mul (dv * cv - di * ci)
  rw [hder.deriv]
  ring

/-- For profiles with u = slope·z, the flux at the interface equals its value for u = 0, vv·(cv − ci) − (di·ci − dv·cv)/ll, minus (dv·cv + di·ci)·slope. -/
theorem interface_flux_for_linear_deviation (cv ci dv di vv ll slope : ℝ) (hcv : 0 < cv) (hci : 0 < ci) (hdv : 0 < dv) (hdi : 0 < di)
    (hvv : 0 < vv) (hll : 0 < ll) :
    vv * (cv * exp ((-0) / ll + slope * 0) - ci * exp ((-0) / ll - slope * 0)) - deriv (fun z ↦ dv * cv * exp ((-z) / ll + slope * z) - di * ci * exp ((-z) / ll - slope * z)) 0 = vv * (cv - ci) - (di * ci - dv * cv) / ll - (dv * cv + di * ci) * slope := by
  have hder : HasDerivAt (fun z ↦ dv * cv * exp ((-z) / ll + slope * z) - di * ci * exp ((-z) / ll - slope * z)) _ 0 :=
    ((((hasDerivAt_id' _).fun_neg.div_const ll).fun_add ((hasDerivAt_id' _).const_mul slope)).exp.const_mul (dv * cv)).fun_sub ((((hasDerivAt_id' _).fun_neg.div_const ll).fun_sub ((hasDerivAt_id' _).const_mul slope)).exp.const_mul (di * ci))
  rw [hder.deriv]
  simp
  ring

/-- For the limiting gradient ratio ρ* = (1 + bb)/(1 − aa), the relative half-spread (ρ* − 1)/(ρ* + 1) equals (aa + bb)/(2 + bb − aa). -/
theorem limiting_half_spread_from_defect_limits (aa bb : ℝ) (haa : 0 < aa) (hbb : 0 < bb) (hne : (1 + bb) / (1 - aa) + 1 ≠ 0)
    (hne1 : 1 - aa ≠ 0) (hne2 : 2 + bb - aa ≠ 0) :
    ((1 + bb) / (1 - aa) - 1) / ((1 + bb) / (1 - aa) + 1) = (aa + bb) / (2 + bb - aa) := by
  grind

/-- With ρ = (1 + gg)/(1 − gg) and ρ* = (1 + gs)/(1 − gs), the drift-free pull-rate tolerance (ρ* − ρ)/(ρ* + ρ) equals (gs − gg)/(1 − gg·gs). -/
theorem pull_rate_tolerance_from_half_spreads (gg gs : ℝ) (hgg : 0 < gg) (hgs : 0 < gs)
    (hne : (1 + gs) / (1 - gs) + (1 + gg) / (1 - gg) ≠ 0) (hne1 : 1 - gs ≠ 0)
    (hne2 : 1 - gg ≠ 0) (hne3 : 1 - gg * gs ≠ 0) :
    ((1 + gs) / (1 - gs) - (1 + gg) / (1 - gg)) / ((1 + gs) / (1 - gs) + (1 + gg) / (1 - gg)) = (gs - gg) / (1 - gg * gs) := by
  grind

/-- Here gg is the drift-free tolerance, so that the ends v₊ and v₋ of the pull-rate window are proportional to 1 + gg and 1 − gg. The expression [(1 − et)·v₊ − (1 + et)·v₋]/[(1 − et)·v₊ + (1 + et)·v₋] for the tolerance under a gradient drift ±et then equals (gg − et)/(1 − gg·et). -/
theorem pull_rate_tolerance_with_gradient_drift (gg et : ℝ) (hgg : 0 < gg) (het : 0 < et)
    (hne : (1 - et) * (1 + gg) + (1 + et) * (1 - gg) ≠ 0) (hne1 : 1 - gg * et ≠ 0) :
    ((1 - et) * (1 + gg) - (1 + et) * (1 - gg)) / ((1 - et) * (1 + gg) + (1 + et) * (1 - gg)) = (gg - et) / (1 - gg * et) := by
  grind

/-- With the common factor exp(−z/ll) removed, the vacancy excess n at u = uu minus its value at u = 0 equals (exp(uu) − 1)·(cv + ci·exp(−uu)). -/
theorem vacancy_excess_deviation_factorises (cv ci uu : ℝ) (hcv : 0 < cv) (hci : 0 < ci) :
    cv * exp uu - ci * exp (-uu) - (cv - ci) = (exp uu - 1) * (cv + ci * exp (-uu)) := by
  simp only [Real.exp_add, Real.exp_sub, Real.exp_neg]
  field_simp
  ring

/-- With the common factor exp(−z/ll) removed, the diffusivity-weighted excess w at u = uu minus its value at u = 0 equals (exp(uu) − 1)·(dv·cv + di·ci·exp(−uu)). -/
theorem diffusivity_weighted_excess_deviation_factorises (cv ci dv di uu : ℝ) (hcv : 0 < cv) (hci : 0 < ci) (hdv : 0 < dv) (hdi : 0 < di) :
    dv * cv * exp uu - di * ci * exp (-uu) + (di * ci - dv * cv) = (exp uu - 1) * (dv * cv + di * ci * exp (-uu)) := by
  simp only [Real.exp_add, Real.exp_sub, Real.exp_neg]
  field_simp
  ring

/-- The limiting gradient ratio ρ* = (1 + bb)/(1 − aa) equals 1 + (aa + bb)/(1 − aa). -/
theorem limiting_gradient_ratio_excess_over_one (aa bb : ℝ) (haa : 0 < aa) (hbb : 0 < bb) (hne : 1 - aa ≠ 0) :
    (1 + bb) / (1 - aa) = 1 + (aa + bb) / (1 - aa) := by
  field_simp
  ring

end PointDefectsInGrowingSiliconAnd
